import Mathlib

/-!
# Chemical potentials and an antisite defect in MgAl₂O₄ spinel

MgAl₂O₄ spinel is in equilibrium with Mg, Al and O at fixed temperature and pressure. Chemical potentials are per atom, relative to the pure elements (for O, half an O₂ molecule). The Gibbs energies of formation per formula unit are −pm for MgO, −pa for Al₂O₃ and −(pm + pa + pw) for the spinel, so pw is the spinel's depth below MgO + Al₂O₃.

In the second theorem, xx is the chemical potential of O, zz the sum of those of Mg and O, and ff that of Mg minus that of Al, the part of the formation energy of Al on a Mg site that depends on chemical potentials. The number p gives the position from the MgO limit (p = 0) to the Al₂O₃ limit (p = 1), and q that from the O₂ limit (q = 0) to the Al limit (q = 1).
-/

open Real

namespace ChemicalPotentialsAndAnAntisiteDefect

/-- Lowering the chemical potentials of Mg, Al and O by pw/7 each, from −pm, −pa/2 and 0, gives values that satisfy the equilibrium condition of the spinel. -/
theorem lowered_potentials_satisfy_spinel_equilibrium (pm pa pw : ℝ) (hpm : 0 < pm) (hpa : 0 < pa) (hpw : 0 < pw) :
    (-pm) - pw / 7 + 2 * ((-pa) / 2 - pw / 7) + 4 * ((-pw) / 7) = -(pm + pa + pw) := by
  ring

/-- For Al on a Mg site, the part ff of the formation energy at the position given by p and q is a weighted sum of its values at four corners. The corners are, in order, the coexistence of spinel with O₂ and MgO, with O₂ and Al₂O₃, with Al and Al₂O₃, and with Al and MgO. -/
theorem al_on_mg_energy_eq_weighted_sum_of_corner_values (pm pa pw p q xx zz ff : ℝ) (hpm : 0 < pm) (hpa : 0 < pa) (hpw : 0 < pw) (hp : 0 < p)
    (hq : 0 < q) (exx : xx = (-q) * (pa + pw - p * pw) / 3) (ezz : zz = (-pm) - p * pw)
    (eff : ff = zz - xx + (pm + pa + pw + zz + 3 * xx) / 2) :
    ff = (1 - p) * (1 - q) * ((-pm) + (pa + pw) / 2) + p * (1 - q) * ((-pm) - pw + pa / 2) + p * q * ((-pm) - pw + pa / 3) + (1 - p) * q * ((-pm) + (pa + pw) / 3) := by
  subst eff ezz exx
  ring

end ChemicalPotentialsAndAnAntisiteDefect
